import Mathlib

/-!
# Photon emission by an electron in a plane laser wave: phase and spin sum

An electron of mass M0 in a plane wave depending on φ = t−z emits a photon (Volkov states, first-order emission, ħ=c=1). Its initial light-front momentum p⁰−pᶻ is pm. The photon takes the fraction dd, leaving db = 1−dd; also vv = dd/db, bb = dd/(2·db·pm) and gg = db+1/db.

The photon's transverse momentum is k = (k1,k2). The electron's initial and final kinetic transverse momenta are P = (P1,P2) and L = (L1,L2) = P−k. The vector q = (q1,q2) is P−k/dd at an emission point φ₁, and r = (r1,r2) is the same quantity at φ₂.

Tsum is the emission vertex at φ₁ times its adjoint at φ₂, averaged over initial spin and summed over final spin and photon polarisation. The expressions for Tsum and for the φ-derivative of the emission phase are taken as given.
-/

open Real

namespace PhotonEmissionByAnElectronIn

/-- The φ-derivative of the emission phase, the sum of the final-electron term (M0² + L²)/(2·db·pm) and the photon term k²/(2·dd·pm) minus the initial-electron term (M0² + P²)/(2·pm), equals bb·(M0² + q²). -/
theorem emission_phase_derivative_eq (M0 pm vv q1 q2 k1 k2 dd P1 L1 P2 L2 db bb : ℝ) (hM0 : 0 < M0) (hpm : 0 < pm)
    (hvv : 0 < vv) (edd : dd = vv / (1 + vv)) (eP1 : P1 = q1 + k1 / dd) (eL1 : L1 = P1 - k1)
    (eP2 : P2 = q2 + k2 / dd) (eL2 : L2 = P2 - k2) (edb : db = 1 / (1 + vv))
    (ebb : bb = dd / (2 * db * pm)) :
    (M0 ^ 2 + L1 ^ 2 + L2 ^ 2) / (2 * db * pm) + (k1 ^ 2 + k2 ^ 2) / (2 * dd * pm) - (M0 ^ 2 + P1 ^ 2 + P2 ^ 2) / (2 * pm) = bb * (M0 ^ 2 + q1 ^ 2 + q2 ^ 2) := by
  subst ebb edb eL2 eP2 eL1 eP1 edd
  field_simp
  ring

/-- The spin and polarisation sum Tsum = 2·gg·(q·r) + 2·(gg − 2)·M0² can be rewritten as gg·(M0² + q²) + gg·(M0² + r²) − 4·M0² − gg·(q − r)². -/
theorem spin_sum_in_terms_of_momentum_difference (M0 vv q1 q2 r1 r2 db gg Tsum : ℝ) (hM0 : 0 < M0) (hvv : 0 < vv)
    (edb : db = 1 / (1 + vv)) (egg : gg = db + 1 / db)
    (eTsum : Tsum = 2 * gg * (q1 * r1 + q2 * r2) + 2 * (gg - 2) * M0 ^ 2) :
    Tsum = gg * (2 * M0 ^ 2 + q1 ^ 2 + q2 ^ 2 + r1 ^ 2 + r2 ^ 2) - 4 * M0 ^ 2 - gg * ((q1 - r1) ^ 2 + (q2 - r2) ^ 2) := by
  subst eTsum egg edb
  ring

end PhotonEmissionByAnElectronIn
